import Mathlib

/-!
# The London formula for three coupled spins: algebra of the doublet splitting

Three electrons occupy three real orbitals, one each. Neglecting overlap and permutations of more than two electrons, the spin Hamiltonian is Q − Σ JᵢⱼPᵢⱼ, with Coulomb energy Q, exchange integrals Jᵢⱼ and spin interchanges Pᵢⱼ, summed over pairs. The variables ja, jb, jc are J₁₂, J₂₃, J₁₃. On the two doublets, the Hamiltonian minus Q has the matrix with rows (p, q) and (q, −p), where p = ja − (jb + jc)/2 and q = (√3/2)(jc − jb). Its eigenvalues are ±√(p² + q²). The London formula gives the doublet energies as Q ± Δ, where Δ² is half the sum of the squared pairwise differences of the exchange integrals. In the last theorem, starting from equal integrals −κ, bond 12 is strengthened by dl and bond 23 by et: J₁₂ = −(κ + dl), J₂₃ = −(κ + et), J₁₃ = −κ.
-/

open Real

namespace TheLondonFormulaForThreeCoupled

/-- For the entries p and q of the doublet matrix, p² + q² equals the sum of the squares of the three exchange integrals minus their three pairwise products. -/
theorem doublet_matrix_p_sq_add_q_sq_expanded (ja jb jc : ℝ) :
    (ja - (jb + jc) / 2) ^ 2 + 3 * (jc - jb) ^ 2 / 4 = ja ^ 2 + jb ^ 2 + jc ^ 2 - ja * jb - jb * jc - jc * ja := by
  ring

/-- The sum of the squares of the three exchange integrals minus their three pairwise products equals half the sum of their squared pairwise differences, the Δ² of the London formula. -/
theorem exchange_quadratic_form_eq_half_sum_sq_differences (ja jb jc : ℝ) :
    ja ^ 2 + jb ^ 2 + jc ^ 2 - ja * jb - jb * jc - jc * ja = ((ja - jb) ^ 2 + (jb - jc) ^ 2 + (jc - ja) ^ 2) / 2 := by
  ring

/-- With bond 12 strengthened by dl > 0 and bond 23 by et, Δ² = ((dl − et)² + et² + dl²)/2 equals 3·dl²/4 + (et − dl/2)². -/
theorem delta_sq_completed_square_for_two_strengthened_bonds (et dl : ℝ) (hdl : 0 < dl) :
    ((dl - et) ^ 2 + et ^ 2 + dl ^ 2) / 2 = 3 * dl ^ 2 / 4 + (et - dl / 2) ^ 2 := by
  ring

end TheLondonFormulaForThreeCoupled
